import Mathlib

/-!
# Elastic energy of one harmonic of twin stripes in a film on a substrate

A crystalline film with a free top surface is bonded to a substrate that fills a half-space. Both are linearly elastic and isotropic, with shear moduli Gf (film) and Gs (substrate). Parallel twin stripes in the film alternate in the sign of their spontaneous shear. The displacement is parallel to the twin walls and to the interface, and one Fourier harmonic of it, with wave number k across the stripes, is considered. am is the amplitude of this harmonic in the displacement that would leave the film free of shear stress. B is the amplitude of the actual displacement at the interface. t stands for tanh(k·h), where h is the film thickness. With the equilibrium depth profiles in film and substrate, the elastic energy of the harmonic per unit area of film is k/4·(Gf·t·(B − am)² + Gs·B²).
-/

open Real

namespace ElasticEnergyOfOneHarmonicOf

/-- The derivative of the elastic energy of the harmonic with respect to the interface amplitude B is zero at B = Gf·t·am/(Gf·t + Gs). -/
theorem harmonic_energy_stationary_at_interface_amplitude (k am Gf Gs t : ℝ) (hk : 0 < k) (ham : 0 < am) (hGf : 0 < Gf) (hGs : 0 < Gs) (ht : 0 < t) :
    deriv (fun B ↦ k / 4 * (Gf * t * (B - am) ^ 2 + Gs * B ^ 2)) (Gf * t * am / (Gf * t + Gs)) = 0 := by
  have hder : HasDerivAt (fun B ↦ k / 4 * (Gf * t * (B - am) ^ 2 + Gs * B ^ 2)) _ (Gf * t * am / (Gf * t + Gs)) :=
    (((((hasDerivAt_id' _).sub_const am).fun_pow 2).const_mul (Gf * t)).fun_add (((hasDerivAt_id' _).fun_pow 2).const_mul Gs)).const_mul (k / 4)
  rw [hder.deriv]
  field_simp
  ring

/-- At the interface amplitude B = Gf·t·am/(Gf·t + Gs), the elastic energy of the harmonic equals (k·am²/4)·Gf·Gs·t/(Gf·t + Gs). -/
theorem harmonic_energy_at_stationary_amplitude (k am Gf Gs t : ℝ) (hk : 0 < k) (ham : 0 < am) (hGf : 0 < Gf) (hGs : 0 < Gs) (ht : 0 < t) :
    k / 4 * (Gf * t * (Gf * t * am / (Gf * t + Gs) - am) ^ 2 + Gs * (Gf * t * am / (Gf * t + Gs)) ^ 2) = k * am ^ 2 / 4 * Gf * Gs * t / (Gf * t + Gs) := by
  field_simp
  ring

end ElasticEnergyOfOneHarmonicOf
